import Mathlib

/-!
# Dopant escape through a laminar boundary layer: pressure scaling and recapture

PH₃ released from a wafer (N0 molecules per area) either escapes across a stagnant H₂ layer of thickness dl = ac·√(visc·xs/Gm) or is recaptured with flux ks times its surface concentration. Here ac is a constant, visc the viscosity, xs the distance from the leading edge, and Gm the mass flux: velocity us times ideal-gas density Ps·Mg/(Rg·Ts), with pressure Ps, molar mass Mg, gas constant Rg and temperature Ts. The diffusivity is Ds = DP/Ps; DP, visc, ks and Ts are pressure-independent. The escape time is dl²/Ds, the Damköhler number dd = ks·dl/Ds. The time-integrated concentration at height z is taken as C(z) = N0·(1 − z/dl)/(ks + Ds/dl). When inferring the escape time from residence times at pressures P₁ and P₂ (equal velocity), ss = √(P₂/P₁) and dd refers to P₁.
-/

open Real

namespace DopantEscapeThroughALaminarBoundary

/-- At fixed gas velocity, the derivative of the escape time with respect to pressure is zero. -/
theorem escape_time_pressure_derivative_zero_at_fixed_velocity (ac visc xs us Ps Mg Rg Ts DP : ℝ) (hac : 0 < ac) (hvisc : 0 < visc) (hxs : 0 < xs)
    (hus : 0 < us) (hPs : 0 < Ps) (hMg : 0 < Mg) (hRg : 0 < Rg) (hTs : 0 < Ts) (hDP : 0 < DP) :
    deriv (fun Ps ↦ (ac * √(visc * xs / (Ps * Mg / (Rg * Ts) * us))) ^ 2 / (DP / Ps)) Ps = 0 := by
  have hder : HasDerivAt (fun Ps ↦ (ac * √(visc * xs / (Ps * Mg / (Rg * Ts) * us))) ^ 2 / (DP / Ps)) _ Ps :=
    (((((hasDerivAt_const _ (visc * xs)).fun_div ((((hasDerivAt_id' _).mul_const Mg).div_const (Rg * Ts)).mul_const us) (by positivity)).sqrt (by positivity)).const_mul ac).fun_pow 2).fun_div ((hasDerivAt_const _ DP).fun_div (hasDerivAt_id' _) (by positivity)) (by positivity)
  rw [hder.deriv]
  grind

/-- At fixed mass flux, the logarithmic derivative of the escape time with respect to pressure, d ln(dl²/Ds)/d ln Ps, equals 1. -/
theorem escape_time_pressure_exponent_one_at_fixed_mass_flux (ac visc xs Ps DP Gm : ℝ) (hac : 0 < ac) (hvisc : 0 < visc) (hxs : 0 < xs) (hPs : 0 < Ps)
    (hDP : 0 < DP) (hGm : 0 < Gm) :
    Ps * deriv (fun Ps ↦ log ((ac * √(visc * xs / Gm)) ^ 2 / (DP / Ps))) Ps = 1 := by
  have hder : HasDerivAt (fun Ps ↦ log ((ac * √(visc * xs / Gm)) ^ 2 / (DP / Ps))) _ Ps :=
    ((hasDerivAt_const _ ((ac * √(visc * xs / Gm)) ^ 2)).fun_div ((hasDerivAt_const _ DP).fun_div (hasDerivAt_id' _) (by positivity)) (by positivity)).log (by positivity)
  rw [hder.deriv]
  field_simp
  ring

/-- At fixed mass flux, the logarithmic derivative of the Damköhler number with respect to pressure, d ln(ks·dl/Ds)/d ln Ps, equals 1. -/
theorem damkohler_pressure_exponent_one_at_fixed_mass_flux (ac visc xs Ps DP Gm ks : ℝ) (hac : 0 < ac) (hvisc : 0 < visc) (hxs : 0 < xs)
    (hPs : 0 < Ps) (hDP : 0 < DP) (hGm : 0 < Gm) (hks : 0 < ks) :
    Ps * deriv (fun Ps ↦ log (ks * ac * √(visc * xs / Gm) / (DP / Ps))) Ps = 1 := by
  have hder : HasDerivAt (fun Ps ↦ log (ks * ac * √(visc * xs / Gm) / (DP / Ps))) _ Ps :=
    ((hasDerivAt_const _ (ks * ac * √(visc * xs / Gm))).fun_div ((hasDerivAt_const _ DP).fun_div (hasDerivAt_id' _) (by positivity)) (by positivity)).log (by positivity)
  rw [hder.deriv]
  field_simp
  ring

/-- The profile C satisfies ks·C(0) − Ds·C′(0) = N0: the amount recaptured and the amount diffusing away add up to the amount released. -/
theorem linear_profile_satisfies_wafer_balance (dl Ds ks N0 : ℝ) (hdl : 0 < dl) (hDs : 0 < Ds) (hks : 0 < ks) (hN0 : 0 < N0) :
    ks * N0 * (1 - 0 / dl) / (ks + Ds / dl) - Ds * deriv (fun z ↦ N0 * (1 - z / dl) / (ks + Ds / dl)) 0 = N0 := by
  have hder : HasDerivAt (fun z ↦ N0 * (1 - z / dl) / (ks + Ds / dl)) _ 0 :=
    ((((hasDerivAt_id' _).div_const dl).const_sub 1).const_mul N0).div_const (ks + Ds / dl)
  rw [hder.deriv]
  field_simp
  ring

/-- The recaptured fraction ks·C(0)/N0 equals dd/(1 + dd), where dd = ks·dl/Ds is the Damköhler number. -/
theorem recaptured_fraction_in_terms_of_damkohler (dl Ds ks : ℝ) (hdl : 0 < dl) (hDs : 0 < Ds) (hks : 0 < ks) :
    ks * (1 - 0 / dl) / (ks + Ds / dl) = ks * dl / Ds / (1 + ks * dl / Ds) := by
  field_simp
  ring

/-- For ss ≠ 1, the weights g₂ = (1 + ss·dd)/(1 − ss) and g₁ = ss·(1 + dd)/(1 − ss) satisfy g₂ − g₁ = 1. They are the weights in the first-order relative error g₂e₂ − g₁e₁ of the inferred escape time, where e₁ and e₂ are the relative errors of the two residence times. -/
theorem escape_time_error_weights_differ_by_one (dd ss : ℝ) (hdd : 0 < dd) (hss : 0 < ss) (hne : 1 - ss ≠ 0) :
    (1 + ss * dd) / (1 - ss) - ss * (1 + dd) / (1 - ss) = 1 := by
  field_simp
  ring

/-- For the recaptured fraction f = dd/(1 + dd), the Damköhler number dd times the derivative of f with respect to dd equals f·(1 − f). -/
theorem recaptured_fraction_sensitivity_to_damkohler (dd : ℝ) (hdd : 0 < dd) :
    dd * deriv (fun dd ↦ dd / (1 + dd)) dd = dd / (1 + dd) * (1 - dd / (1 + dd)) := by
  have hder : HasDerivAt (fun dd ↦ dd / (1 + dd)) _ dd :=
    (hasDerivAt_id' _).fun_div ((hasDerivAt_id' _).const_add 1) (by positivity)
  rw [hder.deriv]
  field_simp

end DopantEscapeThroughALaminarBoundary
